import Mathlib

/-!
# Ion–molecule capture: the factor 1/2 in the induced-dipole potential

An ion, modelled as a point charge q, meets a molecule, modelled as an isotropic, linearly polarizable point with polarizability volume al and no permanent multipoles. Their separation is r, the motion is classical, and units are Gaussian. The ion's field F = q/r² induces a dipole p = al·F, whose field at the ion gives the attractive radial force −2qp/r³. Inducing the dipole costs the work p²/(2·al); taking the energy to be −pF alone, as for a permanent dipole, is wrong. The radial force belonging to a potential V is −dV/dr. For collision energy En, impact parameter b and an attraction −Cs/r⁴, the effective potential is En·b²/r² − Cs/r⁴; in this model Cs = al·q²/2. The quantities r, al, q, En, b and Cs are all positive.
-/

open Real

namespace IonMoleculeCaptureTheFactorIn

/-- The wrong potential −al·q²/r⁴, which omits the work of inducing the dipole, gives the radial force −4·al·q²/r⁵. -/
theorem force_from_wrong_potential (r al q : ℝ) (hr : 0 < r) (hal : 0 < al) (hq : 0 < q) :
    -deriv (fun r ↦ (-al) * q ^ 2 / r ^ 4) r = (-4) * al * q ^ 2 / r ^ 5 := by
  have hder : HasDerivAt (fun r ↦ (-al) * q ^ 2 / r ^ 4) _ r :=
    (hasDerivAt_const _ ((-al) * q ^ 2)).fun_div ((hasDerivAt_id' _).fun_pow 4) (by positivity)
  rw [hder.deriv]
  field_simp
  ring

/-- With F = q/r² and p = al·F, the induction work p²/(2·al) and the dipole's energy −pF in the field add up to −al·q²/(2r⁴). -/
theorem induced_dipole_energy_with_induction_work (r al q : ℝ) (hr : 0 < r) (hal : 0 < al) (hq : 0 < q) :
    (al * q / r ^ 2) ^ 2 / (2 * al) - al * q / r ^ 2 * q / r ^ 2 = (-al) * q ^ 2 / (2 * r ^ 4) := by
  field_simp
  ring

/-- The radial force from the potential −al·q²/(2r⁴) equals −2qp/r³, the Coulomb force between the ion and the induced dipole p = al·q/r². -/
theorem induced_dipole_potential_gives_coulomb_force (r al q : ℝ) (hr : 0 < r) (hal : 0 < al) (hq : 0 < q) :
    -deriv (fun r ↦ (-al) * q ^ 2 / (2 * r ^ 4)) r = (-2) * q * (al * q / r ^ 2) / r ^ 3 := by
  have hder : HasDerivAt (fun r ↦ (-al) * q ^ 2 / (2 * r ^ 4)) _ r :=
    (hasDerivAt_const _ ((-al) * q ^ 2)).fun_div (((hasDerivAt_id' _).fun_pow 4).const_mul 2) (by positivity)
  rw [hder.deriv]
  field_simp
  ring

/-- The derivative of the effective potential En·b²/r² − Cs/r⁴ with respect to r vanishes at r = √(2·Cs/(En·b²)). -/
theorem effective_potential_stationary_at_barrier_radius (En b Cs : ℝ) (hEn : 0 < En) (hb : 0 < b) (hCs : 0 < Cs) :
    deriv (fun r ↦ En * b ^ 2 / r ^ 2 - Cs / r ^ 4) (√(2 * Cs / (En * b ^ 2))) = 0 := by
  have hder : HasDerivAt (fun r ↦ En * b ^ 2 / r ^ 2 - Cs / r ^ 4) _ (√(2 * Cs / (En * b ^ 2))) :=
    ((hasDerivAt_const _ (En * b ^ 2)).fun_div ((hasDerivAt_id' _).fun_pow 2) (by positivity)).fun_sub ((hasDerivAt_const _ Cs).fun_div ((hasDerivAt_id' _).fun_pow 4) (by positivity))
  rw [hder.deriv]
  grind

end IonMoleculeCaptureTheFactorIn
